import Mathlib

/-!
# Click statistics of multiplexed on-off detectors and the binomial Q parameter

A single-mode light pulse is split equally over Ns on-off pixels of efficiency et. A pixel clicks once if it registers at least one photon; there are no dark counts and no crosstalk. Each photon is registered in a given pixel with probability y = et/Ns. If the pulse contains n photons with probability wₙ, then m specified pixels all stay dark with probability Gₘ = Σₙ wₙ(1 − m·y)ⁿ. We write u = G₁ and z = G₂, so z − u² is the covariance of two pixels. The number k of clicks has mean ⟨k⟩ = Ns(1 − u) and variance Var k = Ns·u(1 − u) + Ns(Ns − 1)(z − u²). The binomial Q parameter is Q_B = Ns·Var k/(⟨k⟩(Ns − ⟨k⟩)) − 1. The theorems are algebraic identities between expressions from this model.
-/

open Real

namespace ClickStatisticsOfMultiplexedOnOff

/-- For five photons and four pixels, the mean click number, written as a sum over the number of registered photons and their assignments to the pixels, equals 4(1 − G₁) with G₁ = (1 − et/4)⁵. -/
theorem mean_clicks_five_photons_four_pixels (et : ℝ) (het : 0 < et) :
    5 * 4 * (et / 4) * (1 - et) ^ 4 + 10 * (4 + 2 * 12) * (et / 4) ^ 2 * (1 - et) ^ 3 + 10 * (4 + 2 * 36 + 3 * 24) * (et / 4) ^ 3 * (1 - et) ^ 2 + 5 * (4 + 2 * 84 + 3 * 144 + 4 * 24) * (et / 4) ^ 4 * (1 - et) + (4 + 2 * 180 + 3 * 600 + 4 * 240) * (et / 4) ^ 5 = 4 * (1 - (1 - et / 4) ^ 5) := by
  ring

/-- With the mean and variance of the click number inserted and the denominators nonzero, Q_B equals (Ns − 1)(z − u²)/(u(1 − u)), which is Ns − 1 times the correlation coefficient of two pixels. -/
theorem binomial_q_from_dark_probabilities (u z Ns : ℝ) (hu : 0 < u) (hz : 0 < z) (hNs : 0 < Ns)
    (hne : Ns * (1 - u) * (Ns - Ns * (1 - u)) ≠ 0) (hne1 : u * (1 - u) ≠ 0) :
    Ns * (Ns * u * (1 - u) + Ns * (Ns - 1) * (z - u ^ 2)) / (Ns * (1 - u) * (Ns - Ns * (1 - u))) - 1 = (Ns - 1) * (z - u ^ 2) / (u * (1 - u)) := by
  grind

/-- For a pulse with zero or two photons, each with probability 1/2, so that Gₘ = (1 + (1 − m·y)²)/2, the covariance G₂ − G₁² of two pixels equals y³(1 − y/4). -/
theorem pixel_covariance_zero_or_two_photons (y : ℝ) (hy : 0 < y) :
    (1 + (1 - 2 * y) ^ 2) / 2 - ((1 + (1 - y) ^ 2) / 2) ^ 2 = y ^ 3 * (1 - y / 4) := by
  ring

end ClickStatisticsOfMultiplexedOnOff
